import Mathlib

/-!
# Indium loss in the growth of InₓGa₁₋ₓAs

InₓGa₁₋ₓAs grows from a gas with total inlet group III pressure p₀ and inlet indium fraction v. Gallium is fully incorporated and both metals have the same mass-transfer coefficient. The solid's indium fraction is then x = (v − r)/(1 − r), where r is the equilibrium indium pressure over the alloy divided by p₀. For an ideal solid solution r = qx, where q is the indium pressure over pure InAs, at the same temperature and arsenic pressure, divided by p₀. Then x is the smaller root of qx² − (1 + q)x + v = 0; xq denotes this root with its discriminant rewritten. To first order, x ≈ v/(1 + q) near v = 0 and, for q < 1, x ≈ 1 − (1 − v)/(1 − q) near v = 1. The symbol vc denotes the inlet fraction (1 + q)/2.
-/

open Real

namespace IndiumLossInTheGrowthOf

/-- For positive v and r with r ≠ 1, the inlet indium fraction v exceeds the solid fraction (v − r)/(1 − r) by the signed amount (1 − v)r/(1 − r). -/
theorem indium_loss_from_pressure_ratio (v r : ℝ) (hv : 0 < v) (hr : 0 < r) (hne : 1 - r ≠ 0) :
    v - (v - r) / (1 - r) = (1 - v) * r / (1 - r) := by
  field_simp
  ring

/-- For positive v and q, the solid indium fraction (1 + q − √((1 + q)² − 4qv))/(2q) equals xq, the same expression with the discriminant written as (1 − q)² + 4q(1 − v). -/
theorem solid_fraction_with_rewritten_discriminant (v q xq : ℝ) (hv : 0 < v) (hq : 0 < q)
    (exq : xq = (1 + q - √((1 - q) ^ 2 + 4 * q * (1 - v))) / (2 * q)) :
    (1 + q - √((1 + q) ^ 2 - 4 * q * v)) / (2 * q) = xq := by
  subst exq
  ring

/-- For positive q ≠ 1, the linear expressions v/(1 + q) and 1 − (1 − v)/(1 − q) take the same value at the inlet indium fraction vc = (1 + q)/2. -/
theorem linear_composition_laws_agree_at_crossover (q vc : ℝ) (hq : 0 < q) (hne : 1 - q ≠ 0) (evc : vc = (1 + q) / 2) :
    vc / (1 + q) = 1 - (1 - vc) / (1 - q) := by
  subst evc
  field_simp
  ring

end IndiumLossInTheGrowthOf
